import Mathlib

/-!
# Pressure of SiO and CO over coexisting silicon, SiC and silica

Silicon of activity a coexists with pure solid SiC and SiO₂ and an ideal gas of SiO and CO at total pressure P. Chemical potentials of condensed phases are taken as pressure independent. The reactions (1) Si + SiO₂ = 2 SiO and (2) SiO + SiC = 2 Si + CO have equilibrium constants Ka = (p_SiO/p°)²/a and Kb = a²·p_CO/p_SiO, with p° = 1 bar. Adding the partial pressures gives P/p° = √Ka·(√a + Kb/(√a)³).

The standard reaction enthalpies ΔH₁, ΔH₂ and entropies ΔS₁, ΔS₂ are assumed constant and positive. With temperature t and gas constant R, ln Ka = ea − ha/t and ln Kb = eb − hb/t, where ha = ΔH₁/R, hb = ΔH₂/R, ea = ΔS₁/R and eb = ΔS₂/R. The mole fraction of CO in the gas over pure silicon (a = 1) is w = Kb/(1 + Kb).
-/

open Real

namespace PressureOfSioAndCoOver

/-- The SiO partial pressure p_SiO/p° = √Ka·√a satisfies the law of mass action for Si + SiO₂ = 2 SiO. -/
theorem sio_pressure_satisfies_mass_action (a Ka : ℝ) (ha : 0 < a) (hKa : 0 < Ka) :
    (√Ka * √a) ^ 2 / a = Ka := by
  grind

/-- At silicon activity a = 1, the expression for the total pressure P/p° reduces to √Ka·(1 + Kb). -/
theorem total_pressure_over_pure_silicon (Ka Kb : ℝ) (hKa : 0 < Ka) (hKb : 0 < Kb) :
    √Ka * (√1 + Kb * (1 / (√1) ^ 3)) = √Ka * (1 + Kb) := by
  ring

/-- At fixed Ka and Kb, the derivative of ln(P/p°) with respect to the silicon activity a, taken at a = 1, is (1 − 4w)/2 with w = Kb/(1 + Kb). -/
theorem deriv_log_pressure_wrt_activity_at_pure_silicon (Ka Kb : ℝ) (hKa : 0 < Ka) (hKb : 0 < Kb) :
    deriv (fun a ↦ log (√Ka * (√a + Kb * (1 / (√a) ^ 3)))) 1 = (1 - 4 * Kb / (1 + Kb)) / 2 := by
  have hder : HasDerivAt (fun a ↦ log (√Ka * (√a + Kb * (1 / (√a) ^ 3)))) _ 1 :=
    ((((hasDerivAt_id' _).sqrt (by positivity)).fun_add (((hasDerivAt_const _ 1).fun_div (((hasDerivAt_id' _).sqrt (by positivity)).fun_pow 3) (by positivity)).const_mul Kb)).const_mul (√Ka)).log (by positivity)
  rw [hder.deriv]
  field_simp
  ring

/-- The contributions of SiO, (1 − w)/2, and of CO, −3w/2, to ∂ln P/∂ln a at a = 1 add up to (1 − 4w)/2. -/
theorem sum_of_sio_and_co_activity_contributions (w : ℝ) (hw : 0 < w) :
    (1 - w) / 2 - 3 * w / 2 = (1 - 4 * w) / 2 := by
  ring

/-- Over pure silicon, the derivative of ln(P/p°) = (ln Ka)/2 + ln(1 + Kb) with respect to the temperature t is (ha + 2·hb·w)/(2t²), where w = Kb/(1 + Kb) and Kb = exp(eb − hb/t). -/
theorem deriv_log_pressure_wrt_temperature_at_pure_silicon (t ha hb ea eb : ℝ) (ht : 0 < t) (hha : 0 < ha) (hhb : 0 < hb) (hea : 0 < ea)
    (heb : 0 < eb) :
    deriv (fun t ↦ (ea - ha / t) / 2 + log (1 + exp (eb - hb / t))) t = (ha + 2 * hb * exp (eb - hb / t) / (1 + exp (eb - hb / t))) / (2 * t ^ 2) := by
  have hder : HasDerivAt (fun t ↦ (ea - ha / t) / 2 + log (1 + exp (eb - hb / t))) _ t :=
    ((((hasDerivAt_const _ ha).fun_div (hasDerivAt_id' _) (by positivity)).const_sub ea).div_const 2).fun_add (((((hasDerivAt_const _ hb).fun_div (hasDerivAt_id' _) (by positivity)).const_sub eb).exp.const_add 1).log (by positivity))
  rw [hder.deriv]
  ring

/-- Silicon atoms balance in the reaction (1 − 4w)/2 Si + ½ SiO₂ + w SiC = (1 − w) SiO + w CO, which forms one mole of gas. -/
theorem silicon_atoms_balance_in_gas_formation (w : ℝ) (hw : 0 < w) :
    (1 - 4 * w) / 2 + 1 / 2 + w = 1 - w := by
  ring

end PressureOfSioAndCoOver
